import Mathlib

/-!
# Algebra and calculus steps for the rainbow diagram in the two-loop lepton anomaly

The setting is the two-loop QED anomaly (g−2)/2 without lepton loops: lepton mass 1, Feynman gauge, first order in a constant field.

The one-loop self-energy has Schwinger parameters z₂ (lepton) and z_b (photon); u = z₂+z_b, x = z_b/u, y = 1−x, w = uxy. Its integrands refer to the measure exp(−uy²)·dx·du/u. Pv stands for P = γ^μΠ_μ (Π: kinetic momentum), fs for φ = P²−Π². On shell the self-energy is const − Mφ/2, with M the anomaly contribution.

In the rainbow diagram an outer photon with parameter za encloses this self-energy; s is w plus the two outer lepton parameters, A = Ag = za/(s+za), and eta = 1−A. pp is the squared external momentum p², and Zg the outer loop's Gaussian integral of exp(sq²), with lepton momentum q. The rainbow numerator is F₀+sF₁+w(H₀/s+H1); w·HI is the numerator of its infrared subtraction.
-/

open Real

namespace AlgebraAndCalculusStepsForThe

/-- For the on-shell one-loop self-energy integrand exp(−wφ)(4 − 2x + 2wφ)/4, −2 times the derivative with respect to φ at φ = 0 equals wy, the integrand of the one-loop anomaly. -/
theorem one_loop_moment_integrand (x w y : ℝ) (hx : 0 < x) (hw : 0 < w) (ey : y = 1 - x) :
    (-2) * deriv (fun fs ↦ exp ((-w) * fs) * (4 - 2 * x + 2 * w * fs) / 4) 0 = w * y := by
  subst ey
  have hder : HasDerivAt (fun fs ↦ exp ((-w) * fs) * (4 - 2 * x + 2 * w * fs) / 4) _ 0 :=
    (((hasDerivAt_id' _).const_mul (-w)).exp.fun_mul (((hasDerivAt_id' _).const_mul (2 * w)).const_add (4 - 2 * x))).div_const 4
  rw [hder.deriv]
  simp
  ring

/-- The field-free one-loop self-energy integrand exp(w(P² − 1))(4 − 2xP)/4 has slope −x/2 + w(2 − x) with respect to P on the mass shell P = 1. -/
theorem one_loop_self_energy_slope_integrand (x w : ℝ) (hx : 0 < x) (hw : 0 < w) :
    deriv (fun Pv ↦ exp (w * (Pv ^ 2 - 1)) * (4 - 2 * x * Pv) / 4) 1 = (-x) / 2 + w * (2 - x) := by
  have hder : HasDerivAt (fun Pv ↦ exp (w * (Pv ^ 2 - 1)) * (4 - 2 * x * Pv) / 4) _ 1 :=
    (((((hasDerivAt_id' _).fun_pow 2).sub_const 1).const_mul w).exp.fun_mul (((hasDerivAt_id' _).const_mul (2 * x)).const_sub 4)).div_const 4
  rw [hder.deriv]
  simp
  ring

/-- For y ≠ 0, the terms y(1 − 4x + x²)/2 from the vertex renormalisation and xy(2 − x) from the self-energy slope, added and multiplied by the factor 1/y² from the u integral, equal (1 + x)/2. -/
theorem residual_renormalisation_integrand (x y : ℝ) (hx : 0 < x) (hne : y ^ 2 ≠ 0) (ey : y = 1 - x) :
    (y * (1 - 4 * x + x ^ 2) / 2 + x * y * (2 - x)) / y ^ 2 = (1 + x) / 2 := by
  subst ey
  grind

/-- The inner self-energy factor 4 − 2xP times the two propagator numerators (P + 1)² equals the even part 4 + 4(1 − x)P² plus the odd part P[8 − 2x(1 + P²)]. -/
theorem rainbow_lepton_numerator_even_odd_split (x Pv : ℝ) (hx : 0 < x) (hPv : 0 < Pv) :
    (4 - 2 * x * Pv) * (Pv + 1) ^ 2 = 4 + 4 * (1 - x) * Pv ^ 2 + Pv * (8 - 2 * x * (1 + Pv ^ 2)) := by
  ring

/-- The derivative of the outer-loop Gaussian factor Zg = exp(s·Ag·p²)/(s + za)² with respect to s, at fixed za and p² > 0, is Zg times Ag²p² − 2/(s + za). -/
theorem scalar_gaussian_s_derivative (s za pp Ag Zg : ℝ) (hs : 0 < s) (hza : 0 < za) (hpp : 0 < pp) (eAg : Ag = za / (s + za))
    (eZg : Zg = exp (s * Ag * pp) / (s + za) ^ 2) :
    deriv (fun s ↦ exp (s * (za / (s + za)) * pp) / (s + za) ^ 2) s = Zg * (Ag ^ 2 * pp - 2 / (s + za)) := by
  subst eZg eAg
  have hder : HasDerivAt (fun s ↦ exp (s * (za / (s + za)) * pp) / (s + za) ^ 2) _ s :=
    (((hasDerivAt_id' _).fun_mul ((hasDerivAt_const _ za).fun_div ((hasDerivAt_id' _).add_const za) (by positivity))).mul_const pp).exp.fun_div (((hasDerivAt_id' _).add_const za).fun_pow 2) (by positivity)
  rw [hder.deriv]
  field_simp
  ring

/-- The derivative of Ag·Zg, the outer-loop factor for one power of the lepton momentum, with respect to s at fixed za and p² > 0 is Ag·Zg times Ag²p² − 3/(s + za). -/
theorem vector_gaussian_s_derivative (s za pp Ag Zg : ℝ) (hs : 0 < s) (hza : 0 < za) (hpp : 0 < pp) (eAg : Ag = za / (s + za))
    (eZg : Zg = exp (s * Ag * pp) / (s + za) ^ 2) :
    deriv (fun s ↦ za / (s + za) * (exp (s * (za / (s + za)) * pp) / (s + za) ^ 2)) s = Ag * Zg * (Ag ^ 2 * pp - 3 / (s + za)) := by
  subst eZg eAg
  have hder : HasDerivAt (fun s ↦ za / (s + za) * (exp (s * (za / (s + za)) * pp) / (s + za) ^ 2)) _ s :=
    ((hasDerivAt_const _ za).fun_div ((hasDerivAt_id' _).add_const za) (by positivity)).fun_mul ((((hasDerivAt_id' _).fun_mul ((hasDerivAt_const _ za).fun_div ((hasDerivAt_id' _).add_const za) (by positivity))).mul_const pp).exp.fun_div (((hasDerivAt_id' _).add_const za).fun_pow 2) (by positivity))
  rw [hder.deriv]
  field_simp
  ring

/-- At the formal value x = 2, y = 1 − 2, the rainbow numerator terms F₀ = A[y(4 − 6A) + x(1 − 2A²)] and F₁ = A·eta·[4yA + x(2 − 4·eta + eta²)]/2 satisfy −(F₀/eta + F₁/eta²) = 3A·eta. -/
theorem rainbow_f_terms_at_x_eq_two (eta A : ℝ) (heta : 0 < eta) (eA : A = 1 - eta) :
    -((1 - eta) * ((1 - 2) * (4 - 6 * (1 - eta)) + 2 * (1 - 2 * (1 - eta) ^ 2)) / eta + (1 - eta) * eta * (4 * (1 - 2) * (1 - eta) + 2 * (2 - 4 * eta + eta ^ 2)) / 2 / eta ^ 2) = 3 * A * eta := by
  subst eA
  field_simp
  ring

/-- At the infrared point A = 1 (eta = 0), the rainbow numerator term H1 = A[(1 + x)(1 + A²) − 4]/2 equals −y. -/
theorem h1_at_infrared_point_eq_neg_y (x y : ℝ) (hx : 0 < x) (ey : y = 1 - x) :
    (1 - 0) * ((1 + x) * (1 + (1 - 0) ^ 2) - 4) / 2 = -y := by
  subst ey
  ring

/-- The rainbow numerator term H1 minus its infrared subtraction HI = y(1 − 4A + A²)/2 equals −eta times the polynomial xA(1 + A) + y(1 + A²)/2. -/
theorem h1_minus_infrared_subtraction_has_factor_eta (x eta A H1 y HI : ℝ) (hx : 0 < x) (heta : 0 < eta) (eA : A = 1 - eta)
    (eH1 : H1 = A * ((1 + x) * (1 + A ^ 2) - 4) / 2) (ey : y = 1 - x)
    (eHI : HI = y * (1 - 4 * A + A ^ 2) / 2) :
    H1 - HI = (-eta) * (x * A * (1 + A) + y * (1 + A ^ 2) / 2) := by
  subst eHI ey eH1 eA
  ring

end AlgebraAndCalculusStepsForThe
